import Mathlib

/-!
# Algebraic steps in the renormalisation of the two-dimensional O(N) magnet

A planar field of N-component unit vectors (N ≥ 3) has stiffness J at temperature T (k_B = 1). The coupling is g = T/(2πJ), and b = N − 2, so b + 1 = N − 1. The variable l is the logarithm of the factor by which the cutoff length grows when short waves are eliminated.

The following are taken as premises. Eliminating a thin shell multiplies the stiffness by 1 − (b + 1)gl + gl, to first order, and so divides g by this factor. The running coupling u obeys the two-loop flow du/dl = bu² + bu³. To leading order, the susceptibility χ, the integral of the correlation function over the plane, is proportional to ξ²T^((b+1)/b), where ξ is the correlation length. The linear response to a field is χ_h = χ/(NT).
-/

open Real

namespace AlgebraicStepsInTheRenormalisationOf

/-- For positive g and b, the coupling divided by the stiffness factor 1 − (b + 1)gl + gl has derivative bg² with respect to l at l = 0. -/
theorem one_loop_rate_of_change_of_coupling (g b : ℝ) (hg : 0 < g) (hb : 0 < b) (hne : 1 - (b + 1) * g * 0 + g * 0 ≠ 0) :
    deriv (fun l ↦ g / (1 - (b + 1) * g * l + g * l)) 0 = b * g ^ 2 := by
  have hder : HasDerivAt (fun l ↦ g / (1 - (b + 1) * g * l + g * l)) _ 0 :=
    (hasDerivAt_const _ g).fun_div ((((hasDerivAt_id' _).const_mul ((b + 1) * g)).const_sub 1).fun_add ((hasDerivAt_id' _).const_mul g)) (by positivity)
  rw [hder.deriv]
  ring

/-- For positive u and b, the reciprocal of the two-loop flow rate bu² + bu³ has the partial fraction form (1/u² − 1/u + 1/(1 + u))/b. -/
theorem inverse_two_loop_flow_partial_fractions (u b : ℝ) (hu : 0 < u) (hb : 0 < b) :
    1 / (b * u ^ 2 + b * u ^ 3) = (1 / u ^ 2 - 1 / u + 1 / (1 + u)) / b := by
  field_simp
  ring

/-- For positive b, lowering the exponent (b + 1)/b of T in χ/ξ² by one, as in passing from χ to χ_h, gives 1/b. -/
theorem susceptibility_exponent_minus_one_eq_inv_b (b : ℝ) (hb : 0 < b) :
    (b + 1) / b - 1 = 1 / b := by
  field_simp
  ring

end AlgebraicStepsInTheRenormalisationOf
